import Mathlib

/-!
# Ion energies in a radio-frequency sheath: voltage weight and spread ratio

Ions start from rest at the edge of a sheath of fixed thickness s and cross it without collisions. The potential drop from the edge to depth ξs is Vξ^(4/3); the voltage V oscillates weakly with angular frequency ω.

First theorem: times since entry are in units of the steady transit time T, lengths in units of s. The steady path is ξ = t³. A unit velocity kick at time y displaces the ion by (t²/y − y²/t)/3 at time t, to first order. The steady speed and acceleration at the electrode are 3 and 6; the factor 4y/3 converts the kick response into the weight of the voltage at y in the arrival energy.

Second theorem: the arrival energy relaxes towards eV with relaxation time τ = T/4, proportional to √mass. mu is the mass ratio of H₃⁺ to H⁺, and x = (ωτ)² with τ for H⁺. The energy spread is maximum minus minimum.
-/

open Real

namespace IonEnergiesInARadioFrequency

/-- The first-order response to a velocity kick at time y gives the voltage at that time the weight 4y³ in the ion's arrival energy. -/
theorem voltage_weight_in_arrival_energy (y : ℝ) (hy : 0 < y) :
    (3 * deriv (fun t ↦ (t ^ 2 / y - y ^ 2 / t) / 3) 1 - 6 * ((1 ^ 2 / y - y ^ 2 / 1) / 3)) * 4 * y / 3 = 4 * y ^ 3 := by
  have hder : HasDerivAt (fun t ↦ (t ^ 2 / y - y ^ 2 / t) / 3) _ 1 :=
    ((((hasDerivAt_id' _).fun_pow 2).div_const y).fun_sub ((hasDerivAt_const _ (y ^ 2)).fun_div (hasDerivAt_id' _) (by positivity))).div_const 3
  rw [hder.deriv]
  ring

/-- The squared ratio of the H⁺ energy spread to the H₃⁺ energy spread, (1 + mu·x)/(1 + x), has the derivative (mu − 1)/(1 + x)² with respect to x. -/
theorem deriv_squared_spread_ratio (x mu : ℝ) (hx : 0 < x) (hmu : 0 < mu) :
    deriv (fun x ↦ (1 + mu * x) / (1 + x)) x = (mu - 1) / (1 + x) ^ 2 := by
  have hder : HasDerivAt (fun x ↦ (1 + mu * x) / (1 + x)) _ x :=
    (((hasDerivAt_id' _).const_mul mu).const_add 1).fun_div ((hasDerivAt_id' _).const_add 1) (by positivity)
  rw [hder.deriv]
  ring

end IonEnergiesInARadioFrequency
